import Mathlib

/-!
# Optimum scan speed of an acceleration-limited scanner

A scanner exposes fields of length H through a slit of width w, in alternating directions, at constant speed v. Each exposure covers the distance L = H + w. Each reversal, at constant acceleration a, takes 2v/a. L, v and a are measured at the wafer. The settling allowance ts, independent of v, consists of a run-out and a lead-in at constant speed, each lasting ts/2. The sideways step and the dose are assumed to impose no limit. The time per field is then T(v) = L/v + 2v/a + ts. The number of fields in a row is n, treated as real. In a 4x system limited by its reticle stage, AA is that stage's largest acceleration and the reticle covers 4L per exposure; in the theorem with AA, v is the reticle's speed.
-/

open Real

namespace OptimumScanSpeedOfAnAcceleration

/-- At any positive scan speed v, the derivative of the time per field with respect to v is (2/a)(1 − (aL/2)/v²). -/
theorem deriv_time_per_field (L a v ts : ℝ) (hL : 0 < L) (ha : 0 < a) (hv : 0 < v) (hts : 0 < ts) :
    deriv (fun v ↦ L / v + 2 * v / a + ts) v = 2 / a * (1 - a * L / 2 / v ^ 2) := by
  have hder : HasDerivAt (fun v ↦ L / v + 2 * v / a + ts) _ v :=
    (((hasDerivAt_const _ L).fun_div (hasDerivAt_id' _) (by positivity)).fun_add (((hasDerivAt_id' _).const_mul 2).div_const a)).add_const ts
  rw [hder.deriv]
  field_simp
  ring

/-- The derivative of the time per field with respect to the scan speed vanishes at v = √(aL/2). -/
theorem time_per_field_stationary_at_optimum_speed (L a ts : ℝ) (hL : 0 < L) (ha : 0 < a) (hts : 0 < ts) :
    deriv (fun v ↦ L / v + 2 * v / a + ts) (√(a * L / 2)) = 0 := by
  have hder : HasDerivAt (fun v ↦ L / v + 2 * v / a + ts) _ (√(a * L / 2)) :=
    (((hasDerivAt_const _ L).fun_div (hasDerivAt_id' _) (by positivity)).fun_add (((hasDerivAt_id' _).const_mul 2).div_const a)).add_const ts
  rw [hder.deriv]
  field_simp
  rw [Real.sq_sqrt (by positivity)]
  ring

/-- For a row of n fields, the start v/a, the first lead-in ts/2, the n exposures, the n − 1 reversals with their settling allowances and the stop v/a add up to nT(v) − ts/2. -/
theorem row_time_from_rest_to_rest (L a v ts n : ℝ) (hL : 0 < L) (ha : 0 < a) (hv : 0 < v) (hts : 0 < ts) (hn : 0 < n) :
    v / a + ts / 2 + n * L / v + (n - 1) * (2 * v / a + ts) + v / a = n * (L / v + 2 * v / a + ts) - ts / 2 := by
  ring

/-- For n > 1, the time from the start of the first exposure to the end of the last, nL/v + (n − 1)(2v/a + ts), has zero derivative with respect to the scan speed at v = √(naL/(2(n − 1))). -/
theorem row_time_first_to_last_exposure_stationary (L a ts n : ℝ) (hL : 0 < L) (ha : 0 < a) (hts : 0 < ts) (hn : 0 < n)
    (hne : √(n * a * L / (2 * (n - 1))) ≠ 0) (hne1 : 2 * (n - 1) ≠ 0) :
    deriv (fun v ↦ n * L / v + (n - 1) * (2 * v / a + ts)) (√(n * a * L / (2 * (n - 1)))) = 0 := by
  have hder : HasDerivAt (fun v ↦ n * L / v + (n - 1) * (2 * v / a + ts)) _ (√(n * a * L / (2 * (n - 1)))) :=
    ((hasDerivAt_const _ (n * L)).fun_div (hasDerivAt_id' _) (by positivity)).fun_add (((((hasDerivAt_id' _).const_mul 2).div_const a).add_const ts).const_mul (n - 1))
  rw [hder.deriv]
  grind

/-- In a 4x system, the time per field written in terms of the reticle speed v, 4L/v + 2v/AA + ts, has zero derivative with respect to v at v = √(2·AA·L). -/
theorem time_per_field_stationary_at_reticle_speed (L ts AA : ℝ) (hL : 0 < L) (hts : 0 < ts) (hAA : 0 < AA) :
    deriv (fun v ↦ 4 * L / v + 2 * v / AA + ts) (√(2 * AA * L)) = 0 := by
  have hder : HasDerivAt (fun v ↦ 4 * L / v + 2 * v / AA + ts) _ (√(2 * AA * L)) :=
    (((hasDerivAt_const _ (4 * L)).fun_div (hasDerivAt_id' _) (by positivity)).fun_add (((hasDerivAt_id' _).const_mul 2).div_const AA)).add_const ts
  rw [hder.deriv]
  field_simp
  rw [Real.sq_sqrt (by positivity)]
  ring

end OptimumScanSpeedOfAnAcceleration
